import Mathlib

/-!
# Read signal of a magnetic tunnel junction with voltage-dependent magnetoresistance

A magnetic tunnel junction is read at voltage V > 0 through the current difference ΔI = I_P − I_AP between its parallel and antiparallel states. With resistances R = V/I, R_P constant and TMR = (R_AP − R_P)/R_P, this is ΔI = (V/R_P)(1 − 1/(1 + TMR)). The assumed law is TMR = T₀/(1 + V²/V_h²), with zero-bias value T₀ > 0 and half-TMR voltage V_h. In a model with two spin channels, TMR = 2P²/(1 − P²), and the polarization is assumed to be P = P₀/√(1 + V²/V_c²), with 0 < P₀ < 1 and voltage scale V_c.

In the theorems, q = P₀, u = V/V_c, t = T₀, v = V/V_h and x = V/V*, where V* = V_h√(1 + T₀) is the optimum read voltage. Currents are in units of V_h/R_P.
-/

open Real

namespace ReadSignalOfAMagneticTunnel

/-- Where the denominators are nonzero, the two-channel magnetoresistance 2P²/(1 − P²) with P = q/√(1 + u²) equals T₀/(1 + u²/(1 − q²)) with T₀ = 2q²/(1 − q²). This is the assumed TMR law with V_h² = V_c²(1 − P₀²). -/
theorem two_channel_tmr_has_half_voltage_form (q u : ℝ) (hq : 0 < q) (hu : 0 < u) (hne : 1 - (q / √(1 + u ^ 2)) ^ 2 ≠ 0)
    (hne1 : 1 + u ^ 2 / (1 - q ^ 2) ≠ 0) (hne2 : 1 - q ^ 2 ≠ 0) :
    2 * (q / √(1 + u ^ 2)) ^ 2 / (1 - (q / √(1 + u ^ 2)) ^ 2) = 2 * q ^ 2 / (1 - q ^ 2) / (1 + u ^ 2 / (1 - q ^ 2)) := by
  field_simp
  rw [Real.sq_sqrt (by positivity)]
  ring

/-- With TMR = t/(1 + v²), the current difference v(1 − 1/(1 + TMR)) equals tv/(1 + t + v²). -/
theorem current_difference_closed_form (v t : ℝ) (hv : 0 < v) (ht : 0 < t) :
    v * (1 - 1 / (1 + t / (1 + v ^ 2))) = t * v / (1 + t + v ^ 2) := by
  field_simp
  ring

/-- At v = √(1 + t), that is at V = V*, the current difference equals t/(2√(1 + t)) in units of V_h/R_P. -/
theorem current_difference_at_optimum_voltage (t : ℝ) (ht : 0 < t) :
    √(1 + t) * (1 - 1 / (1 + t / (1 + (√(1 + t)) ^ 2))) = t / (2 * √(1 + t)) := by
  field_simp
  rw [Real.sq_sqrt (by positivity)]
  ring

/-- At V = xV* with x > 0, the current difference divided by its value at V* equals 2x/(1 + x²), for any zero-bias magnetoresistance t > 0. -/
theorem current_difference_relative_to_value_at_optimum (t x : ℝ) (ht : 0 < t) (hx : 0 < x) :
    t * (x * √(1 + t)) / (1 + t + (x * √(1 + t)) ^ 2) / (t / (2 * √(1 + t))) = 2 * x / (1 + x ^ 2) := by
  field_simp
  rw [Real.sq_sqrt (by positivity)]
  ring

end ReadSignalOfAMagneticTunnel
